import Mathlib

/-!
# Boron doses from BCl₃ on silicon: single-site and two-site adsorption

BCl₃ leaves boron on an initially bare silicon surface at fixed temperature, without desorption and with one boron atom retained per adsorbed molecule. The covered fraction q of the saturation dose grows with exposure X (pressure integrated over time) as dq/dX = k(1 − q)^m, where k is the adsorption constant and m = 1 or 2 is the number of sites needed per molecule. This gives q = 1 − exp(−kX) for m = 1 and q = kX/(1 + kX) for m = 2.

Doses are boron atoms per area. a and b are the doses read after exposures X₁ and 2X₁, and g = b/a − 1, which is exp(−kX₁) for m = 1. For the two-site law, z = kX₁, w is the saturation dose, and d1 and d2 are the doses at X₁ and 2X₁.
-/

open Real

namespace BoronDosesFromBclOnSilicon

/-- The single-site saturation dose computed from two readings, a²/(2a − b), has the derivative 1/(1 − g)² with respect to the second dose b. -/
theorem deriv_single_site_saturation_dose_wrt_second_dose (a b g : ℝ) (ha : 0 < a) (hb : 0 < b) (hne : 2 * a - b ≠ 0) (hne1 : (1 - g) ^ 2 ≠ 0)
    (eg : g = b / a - 1) :
    deriv (fun b ↦ a ^ 2 / (2 * a - b)) b = 1 / (1 - g) ^ 2 := by
  subst eg
  have hder : HasDerivAt (fun b ↦ a ^ 2 / (2 * a - b)) _ b :=
    (hasDerivAt_const _ (a ^ 2)).fun_div ((hasDerivAt_id' _).const_sub (2 * a)) hne
  rw [hder.deriv]
  grind

/-- If the doses d1 and d2 at exposures X₁ and 2X₁ follow the two-site law, then 3·d1·d2/(4·d1 − d2) is the dose that the same law gives at 3X₁. -/
theorem two_site_dose_at_triple_exposure_from_two_doses (z w d1 d2 : ℝ) (hz : 0 < z) (hw : 0 < w) (hne : 4 * d1 - d2 ≠ 0)
    (ed1 : d1 = w * z / (1 + z)) (ed2 : d2 = w * 2 * z / (1 + 2 * z)) :
    3 * d1 * d2 / (4 * d1 - d2) = w * 3 * z / (1 + 3 * z) := by
  subst ed2 ed1
  grind

/-- The single-site prediction for the dose at 3X₁, a − b + b²/a, has the derivative 1 − (b/a)² with respect to the first dose a. -/
theorem deriv_single_site_third_dose_wrt_first_dose (a b : ℝ) (ha : 0 < a) (hb : 0 < b) :
    deriv (fun a ↦ a - b + b ^ 2 / a) a = 1 - (b / a) ^ 2 := by
  have hder : HasDerivAt (fun a ↦ a - b + b ^ 2 / a) _ a :=
    ((hasDerivAt_id' _).sub_const b).fun_add ((hasDerivAt_const _ (b ^ 2)).fun_div (hasDerivAt_id' _) (by positivity))
  rw [hder.deriv]
  ring

/-- The single-site prediction for the dose at 3X₁, a − b + b²/a, has the derivative 2b/a − 1 with respect to the second dose b. -/
theorem deriv_single_site_third_dose_wrt_second_dose (a b : ℝ) (ha : 0 < a) (hb : 0 < b) :
    deriv (fun b ↦ a - b + b ^ 2 / a) b = 2 * b / a - 1 := by
  have hder : HasDerivAt (fun b ↦ a - b + b ^ 2 / a) _ b :=
    ((hasDerivAt_id' _).const_sub a).fun_add (((hasDerivAt_id' _).fun_pow 2).div_const a)
  rw [hder.deriv]
  ring

/-- The two-site prediction for the dose at 3X₁, 3ab/(4a − b), has the derivative −3(b/a)²/(4 − b/a)² with respect to the first dose a. -/
theorem deriv_two_site_third_dose_wrt_first_dose (a b : ℝ) (ha : 0 < a) (hb : 0 < b) (hne : 4 * a - b ≠ 0) (hne1 : (4 - b / a) ^ 2 ≠ 0) :
    deriv (fun a ↦ 3 * a * b / (4 * a - b)) a = (-3) * (b / a) ^ 2 / (4 - b / a) ^ 2 := by
  have hder : HasDerivAt (fun a ↦ 3 * a * b / (4 * a - b)) _ a :=
    (((hasDerivAt_id' _).const_mul 3).mul_const b).fun_div (((hasDerivAt_id' _).const_mul 4).sub_const b) hne
  rw [hder.deriv]
  field_simp
  ring

/-- The two-site prediction for the dose at 3X₁, 3ab/(4a − b), has the derivative 12/(4 − b/a)² with respect to the second dose b. -/
theorem deriv_two_site_third_dose_wrt_second_dose (a b : ℝ) (ha : 0 < a) (hb : 0 < b) (hne : 4 * a - b ≠ 0) (hne1 : (4 - b / a) ^ 2 ≠ 0) :
    deriv (fun b ↦ 3 * a * b / (4 * a - b)) b = 12 / (4 - b / a) ^ 2 := by
  have hder : HasDerivAt (fun b ↦ 3 * a * b / (4 * a - b)) _ b :=
    ((hasDerivAt_id' _).const_mul (3 * a)).fun_div ((hasDerivAt_id' _).const_sub (4 * a)) hne
  rw [hder.deriv]
  field_simp
  ring

end BoronDosesFromBclOnSilicon
